import Mathlib

/-!
# Radical concentration in a photopolymer: response to light with a trap, and decay in the dark

A liquid photopolymer absorbs light at the rate J, in moles of photons per volume and time. The quantum yield f counts initiation events per absorbed photon, and each event yields two radicals. Radicals disappear in pairs, which lowers their concentration r at the rate 2·k·r², where k is the termination coefficient. All coefficients are constant.

In the first theorem, a dissolved trap also removes radicals, at the rate q·r with the rate constant q. The steady radical concentration rtr is then the positive root of 2·f·J = 2·k·rtr² + q·rtr. In the second theorem there is no trap and the light is off: w is the radical concentration at the moment the light goes off, and s is the time since then.
-/

open Real

namespace RadicalConcentrationInAPhotopolymerResponse

/-- With the trap present, the logarithmic slope of the steady radical concentration with respect to the absorbed photon rate, d ln rtr / d ln J, equals (2·k·rtr + q) / (4·k·rtr + q). -/
theorem log_slope_of_steady_radical_concentration_with_trap (k f J q rtr : ℝ) (hk : 0 < k) (hf : 0 < f) (hJ : 0 < J) (hq : 0 < q) (hne : rtr ≠ 0)
    (hne1 : 4 * k * rtr + q ≠ 0) (ertr : rtr = ((-q) + √(q ^ 2 + 16 * k * f * J)) / (4 * k)) :
    J * deriv (fun J ↦ ((-q) + √(q ^ 2 + 16 * k * f * J)) / (4 * k)) J / rtr = (2 * k * rtr + q) / (4 * k * rtr + q) := by
  subst ertr
  have hder : HasDerivAt (fun J ↦ ((-q) + √(q ^ 2 + 16 * k * f * J)) / (4 * k)) _ J :=
    (((((hasDerivAt_id' _).const_mul (16 * k * f)).const_add (q ^ 2)).sqrt (by positivity)).const_add (-q)).div_const (4 * k)
  rw [hder.deriv]
  grind

/-- The radical concentration r(s) = w / (1 + 2·k·w·s) satisfies the rate law for pair termination in the dark, dr/ds = −2·k·r². -/
theorem dark_radical_decay_satisfies_pair_termination_law (k s w : ℝ) (hk : 0 < k) (hs : 0 < s) (hw : 0 < w) :
    deriv (fun s ↦ w / (1 + 2 * k * w * s)) s = (-2) * k * (w / (1 + 2 * k * w * s)) ^ 2 := by
  have hder : HasDerivAt (fun s ↦ w / (1 + 2 * k * w * s)) _ s :=
    (hasDerivAt_const _ w).fun_div (((hasDerivAt_id' _).const_mul (2 * k * w)).const_add 1) (by positivity)
  rw [hder.deriv]
  field_simp
  ring

end RadicalConcentrationInAPhotopolymerResponse
